import Mathlib

/-!
# Evanescent coupling of two slab light guides: derivatives of the mode conditions

Two identical lossless slab guides of width ws and refractive index n₁ lie in a medium of lower index n₂, with edge-to-edge gap s. A TE mode with vacuum wavenumber k and propagation constant bs has transverse core wavenumber qs and cladding decay constant gs, where qs² = n₁²k² − bs² and gs² = bs² − n₂²k². The resulting derivatives dqs/dbs = −bs/qs and dgs/dbs = bs/gs enter the theorems as given factors. The quantities qs, gs, bs and ws are positive.

The lowest mode of an isolated guide satisfies F = 0, where F = qs·ws − 2·arctan(gs/qs). The lowest even and odd modes of the pair satisfy F = arctan(gs·T/qs) − arctan(gs/qs), where T = (1−et)/(1+et). The coupling parameter et is +exp(−gs·s) for the even mode and −exp(−gs·s) for the odd mode.
-/

open Real

namespace EvanescentCouplingOfTwoSlabLight

/-- The derivative of the boundary phase arctan(gs/qs) with respect to the propagation constant bs, formed by the chain rule with dqs/dbs = −bs/qs and dgs/dbs = bs/gs, equals bs/(qs·gs). -/
theorem boundary_phase_deriv_wrt_propagation_constant (qs gs bs : ℝ) (hqs : 0 < qs) (hgs : 0 < gs) (hbs : 0 < bs) :
    deriv (fun qs ↦ arctan (gs / qs)) qs * ((-bs) / qs) + deriv (fun gs ↦ arctan (gs / qs)) gs * (bs / gs) = bs / (qs * gs) := by
  have hder1 : HasDerivAt (fun qs ↦ arctan (gs / qs)) _ qs :=
    ((hasDerivAt_const _ gs).fun_div (hasDerivAt_id' _) (by positivity)).arctan
  have hder2 : HasDerivAt (fun gs ↦ arctan (gs / qs)) _ gs :=
    ((hasDerivAt_id' _).div_const qs).arctan
  rw [hder1.deriv, hder2.deriv]
  field_simp
  ring

/-- The derivative of the isolated guide's mode function F = qs·ws − 2·arctan(gs/qs) with respect to bs, formed by the chain rule with dqs/dbs = −bs/qs and dgs/dbs = bs/gs, equals −(bs/qs)·(ws + 2/gs). -/
theorem single_guide_mode_function_deriv_wrt_propagation_constant (qs gs ws bs : ℝ) (hqs : 0 < qs) (hgs : 0 < gs) (hws : 0 < ws) (hbs : 0 < bs) :
    deriv (fun qs ↦ qs * ws - 2 * arctan (gs / qs)) qs * ((-bs) / qs) + deriv (fun gs ↦ qs * ws - 2 * arctan (gs / qs)) gs * (bs / gs) = (-(bs / qs)) * (ws + 2 / gs) := by
  have hder1 : HasDerivAt (fun qs ↦ qs * ws - 2 * arctan (gs / qs)) _ qs :=
    ((hasDerivAt_id' _).mul_const ws).fun_sub (((hasDerivAt_const _ gs).fun_div (hasDerivAt_id' _) (by positivity)).arctan.const_mul 2)
  have hder2 : HasDerivAt (fun gs ↦ qs * ws - 2 * arctan (gs / qs)) _ gs :=
    (((hasDerivAt_id' _).div_const qs).arctan.const_mul 2).const_sub (qs * ws)
  rw [hder1.deriv, hder2.deriv]
  field_simp
  ring

/-- At fixed qs and gs, the phase arctan[(gs/qs)·(1 − et)/(1 + et)] at the core edge facing the gap has derivative −2·qs·gs/(qs² + gs²) with respect to the coupling parameter et at et = 0. -/
theorem gap_side_phase_deriv_at_zero_coupling (qs gs : ℝ) (hqs : 0 < qs) (hgs : 0 < gs) :
    deriv (fun et ↦ arctan (gs / qs * (1 - et) / (1 + et))) 0 = (-2) * qs * gs / (qs ^ 2 + gs ^ 2) := by
  have hder : HasDerivAt (fun et ↦ arctan (gs / qs * (1 - et) / (1 + et))) _ 0 :=
    ((((hasDerivAt_id' _).const_sub 1).const_mul (gs / qs)).fun_div ((hasDerivAt_id' _).const_add 1) (by positivity)).arctan
  rw [hder.deriv]
  field_simp
  ring

end EvanescentCouplingOfTwoSlabLight
